import Mathlib

/-!
# Electron response across a metal film with partly specular faces

A metal film fills 0 < z < d, with a steady electric field along it. Its electrons form a free, degenerate gas, treated by the Boltzmann equation with a relaxation time, to first order in the field; lam is the bulk mean free path. Each face reflects a fraction p (the specularity) like a mirror and the rest diffusely. For electrons moving at angle θ to the z axis, mu = |cos θ|. The quantities splus and sminus are the departures from the equilibrium occupation at depth z, relative to the bulk departure, for electrons moving toward larger and smaller z respectively. The symbol q stands for exp(−d/(mu·lam)), and amp = (1 − p)/(1 − p·q) is the amplitude fixed by reflection at the faces. Derivatives are with respect to z. The theorems assume positive p, mu, z, d, lam and q, and 1 − p·q ≠ 0.
-/

open Real

namespace ElectronResponseAcrossAMetalFilm

/-- For electrons moving toward larger z, the relative response splus = 1 − amp·exp(−z/(mu·lam)) satisfies the transport equation mu·lam·∂splus/∂z + splus = 1. -/
theorem splus_solves_transport_equation (p mu z d lam amp splus : ℝ) (hp : 0 < p) (hmu : 0 < mu) (hz : 0 < z) (hd : 0 < d)
    (hlam : 0 < lam) (hne : 1 - p * exp ((-d) / (mu * lam)) ≠ 0)
    (eamp : amp = (1 - p) / (1 - p * exp ((-d) / (mu * lam))))
    (esplus : splus = 1 - amp * exp ((-z) / (mu * lam))) :
    mu * lam * deriv (fun z ↦ 1 - (1 - p) / (1 - p * exp ((-d) / (mu * lam))) * exp ((-z) / (mu * lam))) z + splus = 1 := by
  subst esplus eamp
  have hder : HasDerivAt (fun z ↦ 1 - (1 - p) / (1 - p * exp ((-d) / (mu * lam))) * exp ((-z) / (mu * lam))) _ z :=
    (((hasDerivAt_id' _).fun_neg.div_const (mu * lam)).exp.const_mul ((1 - p) / (1 - p * exp ((-d) / (mu * lam))))).const_sub 1
  rw [hder.deriv]
  field_simp
  ring

/-- For electrons moving toward smaller z, the relative response sminus = 1 − amp·exp(−(d − z)/(mu·lam)) satisfies the transport equation −mu·lam·∂sminus/∂z + sminus = 1. -/
theorem sminus_solves_transport_equation (p mu z d lam amp sminus : ℝ) (hp : 0 < p) (hmu : 0 < mu) (hz : 0 < z) (hd : 0 < d)
    (hlam : 0 < lam) (hne : 1 - p * exp ((-d) / (mu * lam)) ≠ 0)
    (eamp : amp = (1 - p) / (1 - p * exp ((-d) / (mu * lam))))
    (esminus : sminus = 1 - amp * exp ((-(d - z)) / (mu * lam))) :
    (-mu) * lam * deriv (fun z ↦ 1 - (1 - p) / (1 - p * exp ((-d) / (mu * lam))) * exp ((-(d - z)) / (mu * lam))) z + sminus = 1 := by
  subst esminus eamp
  have hder : HasDerivAt (fun z ↦ 1 - (1 - p) / (1 - p * exp ((-d) / (mu * lam))) * exp ((-(d - z)) / (mu * lam))) _ z :=
    ((((hasDerivAt_id' _).const_sub d).fun_neg.div_const (mu * lam)).exp.const_mul ((1 - p) / (1 - p * exp ((-d) / (mu * lam))))).const_sub 1
  rw [hder.deriv]
  field_simp
  ring

/-- The factor (1 − p)(1 + q)/(1 − p·q), which appears in the angular integral for the current deficit at a face, equals (1 − p)·[1 + (1 + p)·q/(1 − p·q)]. -/
theorem surface_deficit_factor_split (p q : ℝ) (hp : 0 < p) (hq : 0 < q) (hne : 1 - p * q ≠ 0) :
    (1 - p) * (1 + q) / (1 - p * q) = (1 - p) * (1 + (1 + p) * q / (1 - p * q)) := by
  field_simp
  ring

end ElectronResponseAcrossAMetalFilm
